import Mathlib

/-!
# Silicon loss and time saved in a two-step SiGe etch

A silicon–germanium film on silicon is etched vertically, first in a fast step, then in a selective one. Film thickness varies between sites within H(1 ± U), the film etch rate within p(1 ± W) in the fast step and g(1 ± W) in the selective step. Local rates are constant in each step. The wafer contains a site that is thinnest and fastest in both steps, and one that is thickest and slowest in both.

The fast step lasts t1s, until the first site clears. The selective step lasts t2s, the shortest time that guarantees clearing everywhere. In it, exposed silicon etches at the local film rate divided by the selectivity s. The largest silicon loss, as a thickness, is then 2H(U + W)/(s(1 − W)).
-/

open Real

namespace SiliconLossAndTimeSavedIn

/-- The derivative of the largest silicon loss with respect to the relative thickness half-width U, at fixed W, is 2H/(s(1 − W)). -/
theorem deriv_silicon_loss_wrt_thickness_spread (H U W s : ℝ) (hH : 0 < H) (hU : 0 < U) (hW : 0 < W) (hs : 0 < s) (hne : s * (1 - W) ≠ 0) :
    deriv (fun U ↦ 2 * H * (U + W) / (s * (1 - W))) U = 2 * H / (s * (1 - W)) := by
  have hder : HasDerivAt (fun U ↦ 2 * H * (U + W) / (s * (1 - W))) _ U :=
    (((hasDerivAt_id' _).add_const W).const_mul (2 * H)).div_const (s * (1 - W))
  rw [hder.deriv]
  ring

/-- The derivative of the largest silicon loss with respect to the relative rate half-width W, at fixed U, is 2H(1 + U)/(s(1 − W)²). -/
theorem deriv_silicon_loss_wrt_rate_spread (H U W s : ℝ) (hH : 0 < H) (hU : 0 < U) (hW : 0 < W) (hs : 0 < s) (hne : s * (1 - W) ≠ 0)
    (hne1 : s * (1 - W) ^ 2 ≠ 0) :
    deriv (fun W ↦ 2 * H * (U + W) / (s * (1 - W))) W = 2 * H * (1 + U) / (s * (1 - W) ^ 2) := by
  have hder : HasDerivAt (fun W ↦ 2 * H * (U + W) / (s * (1 - W))) _ W :=
    (((hasDerivAt_id' _).const_add U).const_mul (2 * H)).fun_div (((hasDerivAt_id' _).const_sub 1).const_mul s) hne
  rw [hder.deriv]
  field_simp
  ring

/-- The time needed to clear the film with the selective step alone, H(1 + U)/(g(1 − W)), exceeds the total time of the two-step etch by H(1 − U)/(1 + W) · (1/g − 1/p), where a negative value means that the two-step etch takes longer. -/
theorem selective_only_time_sub_two_step_time (H U W p g t1s t2s : ℝ) (hH : 0 < H) (hU : 0 < U) (hW : 0 < W) (hp : 0 < p) (hg : 0 < g)
    (hne : g * (1 - W ^ 2) ≠ 0) (hne1 : g * (1 - W) ≠ 0)
    (et1s : t1s = H * (1 - U) / (p * (1 + W)))
    (et2s : t2s = 2 * H * (U + W) / (g * (1 - W ^ 2))) :
    H * (1 + U) / (g * (1 - W)) - t1s - t2s = H * (1 - U) / (1 + W) * (1 / g - 1 / p) := by
  subst et2s et1s
  grind

end SiliconLossAndTimeSavedIn
